import Mathlib

/-!
# Negative muons in silicon: range and build-up of nuclear captures

Negative muons slow down continuously in silicon, stop, and are bound to atoms. A moving muon has kinetic energy en and rest energy msy. The stopping power (energy lost per unit length) is modelled as Ss = kk/β², with kk constant and β² = en(en + 2·msy)/(en + msy)² the squared speed in units of c.

A bound muon is either captured by the nucleus, at the constant rate Lc, or decays, at the rate Qs/t0, where t0 is the free muon lifetime and Qs the bound-decay factor. Its mean lifetime is taus = 1/(Lc + Qs/t0). Starting at time zero with no bound muons, muons stop at the constant rate sg per unit volume. Ns = sg·taus·(1 − exp(−tt/taus)) is the number of bound muons per unit volume at time tt. All these quantities are positive.
-/

open Real

namespace NegativeMuonsInSiliconRangeAnd

/-- The derivative of the range en²/(kk·(en + msy)) with respect to the kinetic energy en equals 1/Ss, the reciprocal of the model stopping power. -/
theorem range_derivative_eq_inverse_stopping_power (en msy kk Ss : ℝ) (hen : 0 < en) (hmsy : 0 < msy) (hkk : 0 < kk)
    (eSs : Ss = kk * (en + msy) ^ 2 / (en * (en + 2 * msy))) :
    deriv (fun en ↦ en ^ 2 / (kk * (en + msy))) en = 1 / Ss := by
  subst eSs
  have hder : HasDerivAt (fun en ↦ en ^ 2 / (kk * (en + msy))) _ en :=
    ((hasDerivAt_id' _).fun_pow 2).fun_div (((hasDerivAt_id' _).add_const msy).const_mul kk) (by positivity)
  rw [hder.deriv]
  field_simp
  ring

/-- The time derivative of the bound-muon density Ns = sg·taus·(1 − exp(−tt/taus)) equals the stopping rate per unit volume sg minus the loss by capture and decay, (Lc + Qs/t0)·Ns. -/
theorem bound_muon_density_satisfies_rate_equation (Lc Qs t0 tt sg taus Ns : ℝ) (hLc : 0 < Lc) (hQs : 0 < Qs) (ht0 : 0 < t0) (htt : 0 < tt)
    (hsg : 0 < sg) (etaus : taus = 1 / (Lc + Qs / t0))
    (eNs : Ns = sg * taus * (1 - exp ((-tt) / taus))) :
    deriv (fun tt ↦ sg * (1 / (Lc + Qs / t0)) * (1 - exp ((-tt) / (1 / (Lc + Qs / t0))))) tt = sg - (Lc + Qs / t0) * Ns := by
  subst eNs etaus
  have hder : HasDerivAt (fun tt ↦ sg * (1 / (Lc + Qs / t0)) * (1 - exp ((-tt) / (1 / (Lc + Qs / t0))))) _ tt :=
    (((hasDerivAt_id' _).fun_neg.div_const (1 / (Lc + Qs / t0))).exp.const_sub 1).const_mul (sg * (1 / (Lc + Qs / t0)))
  rw [hder.deriv]
  field_simp
  ring

/-- At time tt, the number of captures per unit volume and time, Lc·Ns, equals the stopping rate per unit volume sg times the capture probability 1 − Qs·taus/t0 times the build-up factor 1 − exp(−tt/taus). -/
theorem capture_rate_density_during_build_up (Lc Qs t0 tt sg taus Ns : ℝ) (hLc : 0 < Lc) (hQs : 0 < Qs) (ht0 : 0 < t0) (htt : 0 < tt)
    (hsg : 0 < sg) (etaus : taus = 1 / (Lc + Qs / t0))
    (eNs : Ns = sg * taus * (1 - exp ((-tt) / taus))) :
    Lc * Ns = sg * (1 - Qs * taus / t0) * (1 - exp ((-tt) / taus)) := by
  subst eNs etaus
  field_simp
  ring

end NegativeMuonsInSiliconRangeAnd
